import Mathlib

/-!
# Image charge at a planar dielectric boundary

A positive point charge q rests at z = h > 0 in medium 1 (z > 0, relative permittivity e1). Medium 2 (e2) fills z < 0. Both media are linear and homogeneous, and their flat boundary z = 0 carries no free charge. e0 is the vacuum permittivity, rho > 0 the distance from the z axis, and Delta = (e1 − e2)/(e1 + e2).

The potential in medium 1 is that of q and an image charge qp = Delta·q at z = −h, both screened by e1. In medium 2 it is that of a charge qpp = 2·e2·q/(e1 + e2) at z = h, screened by e2.

In the bound-charge description, q/e1 produces the normal field Ez0 at the plane, sig is the surface density of bound charge there, and Q = Delta·q/e1 is its total. W = q·qp/(16π·e0·e1·h) is the energy due to the boundary.
-/

open Real

namespace ImageChargeAtAPlanarDielectric

/-- At the plane z = 0, the image-charge potentials of medium 1 and medium 2 have the same value at every distance rho > 0 from the axis. -/
theorem potential_continuous_at_boundary (rho h q e1 e2 e0 : ℝ) (hrho : 0 < rho) (hh : 0 < h) (hq : 0 < q) (he1 : 0 < e1)
    (he2 : 0 < e2) (he0 : 0 < e0) (hne : √(rho ^ 2 + (0 - h) ^ 2) ≠ 0)
    (hne1 : √(rho ^ 2 + (0 + h) ^ 2) ≠ 0)
    (hne2 : 4 * π * e0 * e2 * √(rho ^ 2 + (0 - h) ^ 2) ≠ 0) :
    (q / √(rho ^ 2 + (0 - h) ^ 2) + (e1 - e2) / (e1 + e2) * q / √(rho ^ 2 + (0 + h) ^ 2)) / (4 * π * e0 * e1) = 2 * e2 * q / (e1 + e2) / (4 * π * e0 * e2 * √(rho ^ 2 + (0 - h) ^ 2)) := by
  field_simp
  ring

/-- At z = 0, e1 times the z-derivative of the potential in medium 1 equals e2 times the z-derivative of the potential in medium 2. The normal component of the displacement field is thus continuous there. -/
theorem normal_displacement_continuous_at_boundary (rho h q e1 e2 e0 : ℝ) (hrho : 0 < rho) (hh : 0 < h) (hq : 0 < q) (he1 : 0 < e1)
    (he2 : 0 < e2) (he0 : 0 < e0) (hne : √(rho ^ 2 + (0 - h) ^ 2) ≠ 0)
    (hne1 : √(rho ^ 2 + (0 + h) ^ 2) ≠ 0)
    (hne2 : 4 * π * e0 * e2 * √(rho ^ 2 + (0 - h) ^ 2) ≠ 0) :
    e1 * deriv (fun z ↦ (q / √(rho ^ 2 + (z - h) ^ 2) + (e1 - e2) / (e1 + e2) * q / √(rho ^ 2 + (z + h) ^ 2)) / (4 * π * e0 * e1)) 0 = e2 * deriv (fun z ↦ 2 * e2 * q / (e1 + e2) / (4 * π * e0 * e2 * √(rho ^ 2 + (z - h) ^ 2))) 0 := by
  have hder1 : HasDerivAt (fun z ↦ (q / √(rho ^ 2 + (z - h) ^ 2) + (e1 - e2) / (e1 + e2) * q / √(rho ^ 2 + (z + h) ^ 2)) / (4 * π * e0 * e1)) _ 0 :=
    (((hasDerivAt_const _ q).fun_div (((((hasDerivAt_id' _).sub_const h).fun_pow 2).const_add (rho ^ 2)).sqrt (by positivity)) (by positivity)).fun_add ((hasDerivAt_const _ ((e1 - e2) / (e1 + e2) * q)).fun_div (((((hasDerivAt_id' _).add_const h).fun_pow 2).const_add (rho ^ 2)).sqrt (by positivity)) (by positivity))).div_const (4 * π * e0 * e1)
  have hder2 : HasDerivAt (fun z ↦ 2 * e2 * q / (e1 + e2) / (4 * π * e0 * e2 * √(rho ^ 2 + (z - h) ^ 2))) _ 0 :=
    (hasDerivAt_const _ (2 * e2 * q / (e1 + e2))).fun_div ((((((hasDerivAt_id' _).sub_const h).fun_pow 2).const_add (rho ^ 2)).sqrt (by positivity)).const_mul (4 * π * e0 * e2)) (by positivity)
  rw [hder1.deriv, hder2.deriv]
  field_simp
  ring

/-- With the bound surface density sig, the normal fields Ez0 + sig/(2·e0) just above the plane and Ez0 − sig/(2·e0) just below it give the same normal displacement field. -/
theorem bound_charge_density_satisfies_displacement_condition (rho h q e1 e2 e0 Ez0 Delta sig : ℝ) (hrho : 0 < rho) (hh : 0 < h) (hq : 0 < q)
    (he1 : 0 < e1) (he2 : 0 < e2) (he0 : 0 < e0)
    (eEz0 : Ez0 = (-q) * h / (4 * π * e0 * e1 * (√(rho ^ 2 + h ^ 2)) ^ 3))
    (eDelta : Delta = (e1 - e2) / (e1 + e2))
    (esig : sig = Delta * q * h / (2 * π * e1 * (√(rho ^ 2 + h ^ 2)) ^ 3)) :
    e1 * (Ez0 + sig / (2 * e0)) = e2 * (Ez0 - sig / (2 * e0)) := by
  subst esig eDelta eEz0
  field_simp
  ring

/-- Twice the normal field that a point charge Delta·q/e1 at z = −h produces in vacuum at the plane z = 0 equals sig/e0, the jump of the normal field across the bound layer. -/
theorem twice_image_normal_field_eq_bound_density_div_e0 (rho h q e1 e2 e0 Delta sig : ℝ) (hrho : 0 < rho) (hh : 0 < h) (hq : 0 < q)
    (he1 : 0 < e1) (he2 : 0 < e2) (he0 : 0 < e0)
    (hne : 4 * π * e0 * √(rho ^ 2 + (0 + h) ^ 2) ≠ 0)
    (eDelta : Delta = (e1 - e2) / (e1 + e2))
    (esig : sig = Delta * q * h / (2 * π * e1 * (√(rho ^ 2 + h ^ 2)) ^ 3)) :
    (-2) * deriv (fun z ↦ (e1 - e2) / (e1 + e2) * q / e1 / (4 * π * e0 * √(rho ^ 2 + (z + h) ^ 2))) 0 = sig / e0 := by
  subst esig eDelta
  have hder : HasDerivAt (fun z ↦ (e1 - e2) / (e1 + e2) * q / e1 / (4 * π * e0 * √(rho ^ 2 + (z + h) ^ 2))) _ 0 :=
    (hasDerivAt_const _ ((e1 - e2) / (e1 + e2) * q / e1)).fun_div ((((((hasDerivAt_id' _).add_const h).fun_pow 2).const_add (rho ^ 2)).sqrt (by positivity)).const_mul (4 * π * e0)) (by positivity)
  rw [hder.deriv]
  field_simp
  ring

/-- The screened charge q/e1 and the total charge Q of the bound layer add up to qpp/e2, the screened source charge of the potential in medium 2. -/
theorem screened_charge_add_layer_charge_eq_apparent_charge (q e1 e2 Delta Q qpp : ℝ) (hq : 0 < q) (he1 : 0 < e1) (he2 : 0 < e2)
    (eDelta : Delta = (e1 - e2) / (e1 + e2)) (eQ : Q = Delta * q / e1)
    (eqpp : qpp = 2 * e2 * q / (e1 + e2)) :
    q / e1 + Q = qpp / e2 := by
  subst eqpp eQ eDelta
  field_simp
  ring

/-- For the same charge at the same distance h from the boundary but in medium 2, the energy due to the boundary is −e1/e2 times its value W in medium 1. -/
theorem boundary_energy_with_charge_in_medium_two (h q e1 e2 e0 Delta qp W : ℝ) (hh : 0 < h) (hq : 0 < q) (he1 : 0 < e1) (he2 : 0 < e2)
    (he0 : 0 < e0) (eDelta : Delta = (e1 - e2) / (e1 + e2)) (eqp : qp = Delta * q)
    (eW : W = q * qp / (16 * π * e0 * e1 * h)) :
    q ^ 2 * (e2 - e1) / (16 * π * e0 * e2 * (e1 + e2) * h) = (-e1) / e2 * W := by
  subst eW eqp eDelta
  field_simp
  ring

end ImageChargeAtAPlanarDielectric
